import Mathlib

/-!
# A fragment orbital coupled to the end of a Hückel chain

A fragment orbital of energy εₐ couples through a real matrix element V to the end of a semi-infinite Hückel chain with site energy 0 and resonance integral β. Electrons are independent and orbitals orthonormal. Here bb = |β|, u = E/|β| for energy E, ee = εₐ/|β|, and both lam and L denote V²/β². The parameter y gives the energy z = bb(y + 1/y).

The uncoupled chain's end-site Green's function obeys G = 1/(z − bb²G). Inside the band, |u| < 2, the fragment's projected density of states is Δ/(π[(E − εₐ − Λ)² + Δ²]), with shift Λ = bb·lam·u/2 and width Δ = bb·lam·√(4 − u²)/2. For εₐ = 0 and L > 2, two levels split off at y = ±√(L − 1). Each carries fragment weight (L − 2)/(2(L − 1)), and the band retains 1/(L − 1). These expressions are taken as given.
-/

open Real

namespace AFragmentOrbitalCoupledToThe

/-- For bb > 0 and real y > 0, the expression G = 1/(bb·y) satisfies the end-site equation G = 1/(z − bb²G) at z = bb(y + 1/y), provided the denominator is nonzero. -/
theorem chain_green_function_satisfies_recursion (bb y : ℝ) (hbb : 0 < bb) (hy : 0 < y) (hne : bb * (y + 1 / y) - bb ^ 2 / (bb * y) ≠ 0) :
    1 / (bb * y) = 1 / (bb * (y + 1 / y) - bb ^ 2 / (bb * y)) := by
  field_simp
  ring

/-- The denominator (E − εₐ − Λ)² + Δ² of the fragment's projected density of states, divided by β² and written with the chain's shift and width, expands to (1 − lam)u² − ee(2 − lam)u + ee² + lam². -/
theorem projected_dos_denominator_expansion (u ee lam : ℝ) (hlam : 0 < lam) :
    ((1 - lam / 2) * u - ee) ^ 2 + lam ^ 2 * (4 - u ^ 2) / 4 = (1 - lam) * u ^ 2 - ee * (2 - lam) * u + ee ^ 2 + lam ^ 2 := by
  ring

/-- For L > 1, the reduced energy y + 1/y at y = √(L − 1) equals L/√(L − 1). For a centred fragment level and L > 2, this is the energy of the upper split-off level in units of |β|. -/
theorem centred_level_upper_split_off_energy (L : ℝ) (hL : 0 < L) (hne : √(L - 1) ≠ 0) :
    √(L - 1) + 1 / √(L - 1) = L / √(L - 1) := by
  grind

/-- The expressions for the weights of a centred fragment level, 1/(L − 1) in the band and (L − 2)/(2(L − 1)) in each of the two split-off levels, add up to 1. -/
theorem centred_level_band_and_split_off_weights_sum_to_one (L : ℝ) (hL : 0 < L) (hne : L - 1 ≠ 0) (hne1 : 2 * (L - 1) ≠ 0) :
    1 / (L - 1) + 2 * (L - 2) / (2 * (L - 1)) = 1 := by
  field_simp
  ring

end AFragmentOrbitalCoupledToThe
